import Mathlib

/-!
# Algebraic steps in the propagation of a Gaussian Schell-model beam

A scalar paraxial wave of wavenumber k propagates a distance z through free space by the Fresnel integral; one transverse coordinate is treated. Two observation points have mean position x and separation d, two source points mean position u and separation v; th is the propagation angle. The Gaussian Schell-model source has rms size Sg, coherence length Xg (degree of coherence exp(−v²/(2Xg²))) and rms divergence Tg, with k²Tg² = 1/(4Sg²) + 1/Xg²; its photon emittance is Sg·Tg. Propagation replaces x by x − z·th in its Wigner function, and the squared coherence length at z is the squared rms beam size divided by k²(Sg·Tg)² − 1/4. In a storage ring, Gaussian-distributed electrons of emittance ee and beta function bs radiate, with independent phases, the same coherent Gaussian mode of emittance er and Rayleigh length zr, so electron and mode variances add at the source.
-/

open Real

namespace AlgebraicStepsInThePropagationOf

/-- For observation points x ± d/2 and source points u ± v/2, the difference of the squared transverse distances in the two Fresnel phases equals 2(x − u)(d − v). -/
theorem fresnel_phase_difference_of_squares (x d u v : ℝ) :
    (x + d / 2 - (u + v / 2)) ^ 2 - (x - d / 2 - (u - v / 2)) ^ 2 = 2 * (x - u) * (d - v) := by
  ring

/-- For a Gaussian intensity profile of any rms size Sg, the negated exponent of the geometric mean of the intensities at x − d/2 and x + d/2 equals x²/(2Sg²) + d²/(8Sg²). -/
theorem gaussian_exponent_splits_into_mean_and_separation (x d Sg : ℝ) (hSg : 0 < Sg) :
    ((x - d / 2) ^ 2 + (x + d / 2) ^ 2) / (4 * Sg ^ 2) = x ^ 2 / (2 * Sg ^ 2) + d ^ 2 / (8 * Sg ^ 2) := by
  ring

/-- The quadratic form (x − z·th)²/Sg² + th²/Tg² in the propagated Wigner function equals x²/Σ² + Σ²(th − x·z·Tg²/Σ²)²/(Sg·Tg)², where Σ² = Sg² + z²Tg² is the squared beam size at distance z. -/
theorem sheared_wigner_exponent_completed_square (x th z Sg Tg : ℝ) (hz : 0 < z) (hSg : 0 < Sg) (hTg : 0 < Tg) :
    (x - z * th) ^ 2 / Sg ^ 2 + th ^ 2 / Tg ^ 2 = x ^ 2 / (Sg ^ 2 + z ^ 2 * Tg ^ 2) + (Sg ^ 2 + z ^ 2 * Tg ^ 2) / (Sg * Tg) ^ 2 * (th - x * z * Tg ^ 2 / (Sg ^ 2 + z ^ 2 * Tg ^ 2)) ^ 2 := by
  field_simp
  ring

/-- With k²Tg² = 1/(4Sg²) + 1/Xg², the expression (Sg² + z²Tg²)/(k²Sg²Tg² − 1/4) for the squared coherence length at distance z equals Xg² + (z/(k·Sg))²·(1 + (Xg/Sg)²/4). -/
theorem squared_coherence_length_at_distance (k z Sg Xg : ℝ) (hk : 0 < k) (hz : 0 < z) (hSg : 0 < Sg) (hXg : 0 < Xg)
    (hne : Sg ^ 2 * (1 / (4 * Sg ^ 2) + 1 / Xg ^ 2) - 1 / 4 ≠ 0) :
    (Sg ^ 2 + z ^ 2 * (1 / (4 * Sg ^ 2) + 1 / Xg ^ 2) / k ^ 2) / (Sg ^ 2 * (1 / (4 * Sg ^ 2) + 1 / Xg ^ 2) - 1 / 4) = Xg ^ 2 + (z / (k * Sg)) ^ 2 * (1 + (Xg / Sg) ^ 2 / 4) := by
  field_simp
  ring

/-- For the storage-ring source, the product of the squared size er·zr + ee·bs and the squared divergence er/zr + ee/bs, which is the squared photon emittance, equals (er + ee)² plus the mismatch term er·ee·(bs − zr)²/(bs·zr). -/
theorem squared_photon_emittance_with_mismatch_term (er ee bs zr : ℝ) (her : 0 < er) (hee : 0 < ee) (hbs : 0 < bs) (hzr : 0 < zr) :
    (er * zr + ee * bs) * (er / zr + ee / bs) = (er + ee) ^ 2 + er * ee * (bs - zr) ^ 2 / (bs * zr) := by
  field_simp
  ring

end AlgebraicStepsInThePropagationOf
